import Mathlib

/-!
# A two-dimensional island dissolving near a straight step: edge chemical potential and trial current

A circular island, one atomic layer high, dissolves on the terrace x > 0 and loses atoms to a straight step along x = 0. It contains Ns atoms, each occupying the area ss, so its radius is R = √(Ns·ss/π), with Ns treated as continuous. Its edge has the isotropic free energy per length gs.

The stationary adatom current is bounded using a trial field K = −(I/2π)∇ψ, where I is the total current. This is the field of a point source at (aa, 0) and an image sink at (−aa, 0), with ψ = ½ ln[((x + aa)² + y²)/((x − aa)² + y²)]. Here x is the distance from the step and y the coordinate along it. For an island centred at (d, 0), the source is placed at the distance aa = √(d² − R²) from the step.
-/

open Real

namespace ATwoDimensionalIslandDissolvingNear

/-- For positive Ns, gs and ss, the derivative of the edge free energy 2π·gs·R with respect to the number of atoms Ns is gs·ss/R, where R = √(Ns·ss/π). This is the edge contribution to the island's chemical potential. -/
theorem edge_free_energy_deriv_atom_number (Ns gs ss : ℝ) (hNs : 0 < Ns) (hgs : 0 < gs) (hss : 0 < ss) :
    deriv (fun Ns ↦ 2 * π * gs * √(Ns * ss / π)) Ns = gs * ss / √(Ns * ss / π) := by
  have hder : HasDerivAt (fun Ns ↦ 2 * π * gs * √(Ns * ss / π)) _ Ns :=
    ((((hasDerivAt_id' _).mul_const ss).div_const π).sqrt (by positivity)).const_mul (2 * π * gs)
  rw [hder.deriv]
  field_simp

/-- For aa > 0 and y > 0, the derivative ∂ψ/∂x at x = 0, divided by 2π, equals aa/(π(aa² + y²)). This is the trial current per length entering the straight step, per unit total current. -/
theorem trial_current_at_step_is_lorentzian (y aa : ℝ) (hy : 0 < y) (haa : 0 < aa) (hne : (0 - aa) ^ 2 + y ^ 2 ≠ 0) :
    deriv (fun x ↦ log (((x + aa) ^ 2 + y ^ 2) / ((x - aa) ^ 2 + y ^ 2)) / 2) 0 / (2 * π) = aa / (π * (aa ^ 2 + y ^ 2)) := by
  have hder : HasDerivAt (fun x ↦ log (((x + aa) ^ 2 + y ^ 2) / ((x - aa) ^ 2 + y ^ 2)) / 2) _ 0 :=
    ((((((hasDerivAt_id' _).add_const aa).fun_pow 2).add_const (y ^ 2)).fun_div ((((hasDerivAt_id' _).sub_const aa).fun_pow 2).add_const (y ^ 2)) (by positivity)).log (by positivity)).div_const 2
  rw [hder.deriv]
  field_simp
  ring

end ATwoDimensionalIslandDissolvingNear
